import Mathlib

/-!
# Dopant diffusivity under interstitial injection and the error of frozen vacancies

A dilute dopant in silicon diffuses by pairing with uniformly distributed self-interstitials and vacancies. From time t = 0, oxidation holds the interstitial concentration at Sx times its equilibrium value CI0; the vacancy concentration is yV times its equilibrium value CV0. Vacancies change only through interstitial–vacancy generation and recombination (rate constant kr); tau = 1/(kr·CI0) is their equilibrium lifetime. One variant adds a vacancy reservoir with time constant rho·tau.

The dopant diffusivity divided by its equilibrium value is f·Sx + (1−f)·yV, where f is the equilibrium share of dopant flux carried by dopant–interstitial pairs. Fast recombination gives local equilibrium, Sx·yV = 1, and the diffusivity ratio f·Sx + (1−f)/Sx. Wrongly freezing the vacancies at yV = 1 gives f·Sx + (1−f). The variable u is the injected defect's excess: Sx−1 for interstitial injection, yV−1 for vacancy injection.
-/

open Real

namespace DopantDiffusivityUnderInterstitialInjectionAnd

/-- The generation rate minus the recombination rate, divided by the equilibrium vacancy concentration, equals 1 − Sx·yV divided by the lifetime 1/(kr·CI0). -/
theorem vacancy_net_generation_in_saturation_ratios (Sx yV CI0 CV0 kr : ℝ) (hSx : 0 < Sx) (hyV : 0 < yV) (hCI0 : 0 < CI0) (hCV0 : 0 < CV0)
    (hkr : 0 < kr) :
    kr * (CI0 * CV0 - Sx * CI0 * yV * CV0) / CV0 = (1 - Sx * yV) / (1 / (kr * CI0)) := by
  field_simp

/-- With a vacancy reservoir of time constant rho·tau, at yV = (1 + rho)/(1 + rho·Sx) the net generation term (1 − Sx·yV)/tau is equal and opposite to the reservoir term (1 − yV)/(rho·tau). -/
theorem reservoir_steady_state_balances_vacancy_rates (tau Sx rho : ℝ) (htau : 0 < tau) (hSx : 0 < Sx) (hrho : 0 < rho) :
    (1 - Sx * (1 + rho) / (1 + rho * Sx)) / tau = (-(1 - (1 + rho) / (1 + rho * Sx))) / (rho * tau) := by
  field_simp
  ring

/-- For constant Sx and t > 0, the function yV(t) = 1/Sx + (1 − 1/Sx)·exp(−Sx·t/tau) satisfies the vacancy balance dyV/dt = (1 − Sx·yV)/tau. -/
theorem vacancy_transient_solves_rate_equation (t tau Sx : ℝ) (ht : 0 < t) (htau : 0 < tau) (hSx : 0 < Sx) :
    deriv (fun t ↦ 1 / Sx + (1 - 1 / Sx) * exp ((-Sx) * t / tau)) t = (1 - Sx * (1 / Sx + (1 - 1 / Sx) * exp ((-Sx) * t / tau))) / tau := by
  have hder : HasDerivAt (fun t ↦ 1 / Sx + (1 - 1 / Sx) * exp ((-Sx) * t / tau)) _ t :=
    ((((hasDerivAt_id' _).const_mul (-Sx)).div_const tau).exp.const_mul (1 - 1 / Sx)).const_add (1 / Sx)
  rw [hder.deriv]
  field_simp
  ring

/-- At t = 0 the vacancy transient 1/Sx + (1 − 1/Sx)·exp(−Sx·t/tau) has the equilibrium value 1. -/
theorem vacancy_transient_starts_at_equilibrium (tau Sx : ℝ) (htau : 0 < tau) (hSx : 0 < Sx) :
    1 / Sx + (1 - 1 / Sx) * exp ((-Sx) * 0 / tau) = 1 := by
  norm_num

/-- For an interstitial excess u > 0, the local-equilibrium diffusivity ratio equals 1 plus the linear term (2f − 1)·u plus the remainder (1 − f)·u²/(1 + u). -/
theorem diffusivity_ratio_in_interstitial_excess (u f : ℝ) (hu : 0 < u) (hf : 0 < f) :
    f * (1 + u) + (1 - f) / (1 + u) = 1 + (2 * f - 1) * u + (1 - f) * u ^ 2 / (1 + u) := by
  field_simp
  ring

/-- The derivative of the local-equilibrium diffusivity ratio with respect to Sx is 2f − 1 at Sx = 1. -/
theorem diffusivity_ratio_slope_at_equilibrium (f : ℝ) (hf : 0 < f) :
    deriv (fun Sx ↦ f * Sx + (1 - f) / Sx) 1 = 2 * f - 1 := by
  have hder : HasDerivAt (fun Sx ↦ f * Sx + (1 - f) / Sx) _ 1 :=
    ((hasDerivAt_id' _).const_mul f).fun_add ((hasDerivAt_const _ (1 - f)).fun_div (hasDerivAt_id' _) (by positivity))
  rw [hder.deriv]
  ring

/-- The derivative of the frozen-vacancy diffusivity ratio with respect to Sx is f at Sx = 1. -/
theorem frozen_vacancy_ratio_slope_at_equilibrium (f : ℝ) (hf : 0 < f) :
    deriv (fun Sx ↦ f * Sx + (1 - f)) 1 = f := by
  have hder : HasDerivAt (fun Sx ↦ f * Sx + (1 - f)) _ 1 :=
    ((hasDerivAt_id' _).const_mul f).add_const (1 - f)
  rw [hder.deriv]
  ring

/-- The local-equilibrium diffusivity ratio minus 1 factorises as (Sx − 1)·(f·Sx − (1 − f))/Sx. -/
theorem diffusivity_ratio_minus_one_factorises (Sx f : ℝ) (hSx : 0 < Sx) (hf : 0 < f) :
    f * Sx + (1 - f) / Sx - 1 = (Sx - 1) * (f * Sx - (1 - f)) / Sx := by
  field_simp
  ring

/-- At any Sx > 0, the derivative of the local-equilibrium diffusivity ratio with respect to Sx is f − (1 − f)/Sx². -/
theorem diffusivity_ratio_derivative_in_interstitial_saturation (Sx f : ℝ) (hSx : 0 < Sx) (hf : 0 < f) :
    deriv (fun Sx ↦ f * Sx + (1 - f) / Sx) Sx = f - (1 - f) / Sx ^ 2 := by
  have hder : HasDerivAt (fun Sx ↦ f * Sx + (1 - f) / Sx) _ Sx :=
    ((hasDerivAt_id' _).const_mul f).fun_add ((hasDerivAt_const _ (1 - f)).fun_div (hasDerivAt_id' _) (by positivity))
  rw [hder.deriv]
  ring

/-- The local-equilibrium diffusivity ratio is unchanged when interstitials and vacancies exchange roles, that is, when f is replaced by 1 − f and Sx by 1/Sx. -/
theorem diffusivity_ratio_symmetric_under_defect_exchange (Sx f : ℝ) (hSx : 0 < Sx) (hf : 0 < f) :
    (1 - f) * (1 / Sx) + f / (1 / Sx) = f * Sx + (1 - f) / Sx := by
  field_simp
  ring

/-- For a vacancy excess u, with yV = 1 + u and Sx = 1/(1 + u), the derivative of the diffusivity ratio with respect to u is −(2f − 1) at u = 0. -/
theorem diffusivity_ratio_slope_under_vacancy_injection (f : ℝ) (hf : 0 < f) :
    deriv (fun u ↦ f / (1 + u) + (1 - f) * (1 + u)) 0 = -(2 * f - 1) := by
  have hder : HasDerivAt (fun u ↦ f / (1 + u) + (1 - f) * (1 + u)) _ 0 :=
    ((hasDerivAt_const _ f).fun_div ((hasDerivAt_id' _).const_add 1) (by positivity)).fun_add (((hasDerivAt_id' _).const_add 1).const_mul (1 - f))
  rw [hder.deriv]
  ring

/-- The frozen-vacancy diffusivity ratio minus the local-equilibrium diffusivity ratio equals (1 − f)·(1 − 1/Sx). -/
theorem frozen_vacancy_ratio_absolute_error (Sx f : ℝ) (hSx : 0 < Sx) (hf : 0 < f) :
    f * Sx + 1 - f - (f * Sx + (1 - f) / Sx) = (1 - f) * (1 - 1 / Sx) := by
  ring

end DopantDiffusivityUnderInterstitialInjectionAnd
